import Mathlib

/-!
# Hashin–Shtrikman bounds for a porous elastic pad and the least matrix modulus

An isotropic, linearly elastic pad consists of a solid matrix and empty pores. p is the porosity (pore volume fraction) and Gs the shear modulus of the matrix. Ks is the bulk modulus of a compressible matrix. KU and GU are the Hashin–Shtrikman upper bounds on the pad's bulk and shear moduli when the matrix is isotropic and incompressible, so that its Young's modulus is 3Gs. Y is the pad's Young's modulus, d the pad's density and s the density of the matrix, which makes the porosity 1 − d/s. The least matrix Young's modulus compatible with the bounds for an incompressible matrix is then Y(12 + 11(1 − d/s))/(12d/s).
-/

open Real

namespace HashinShtrikmanBoundsForAPorous

/-- For a compressible matrix with empty pores, the Hashin–Shtrikman upper bound on the pad's bulk modulus simplifies to 4GsKs(1 − p)/(4Gs + 3pKs). -/
theorem bulk_modulus_upper_bound_for_empty_pores (p Ks Gs : ℝ) (hp : 0 < p) (hKs : 0 < Ks) (hGs : 0 < Gs)
    (hne : (-1) / Ks + 3 * (1 - p) / (3 * Ks + 4 * Gs) ≠ 0) :
    Ks + p / ((-1) / Ks + 3 * (1 - p) / (3 * Ks + 4 * Gs)) = 4 * Gs * Ks * (1 - p) / (4 * Gs + 3 * p * Ks) := by
  grind

/-- If the pad's bulk and shear moduli equal their upper bounds KU and GU for an incompressible matrix, its Young's modulus is the matrix Young's modulus 3Gs times 12(1 − p)/(12 + 11p). -/
theorem young_modulus_at_both_upper_bounds (p Gs GU KU : ℝ) (hp : 0 < p) (hGs : 0 < Gs) (hne : 1 / (9 * KU) + 1 / (3 * GU) ≠ 0)
    (hne1 : 9 * KU ≠ 0) (hne2 : 3 * GU ≠ 0) (eGU : GU = 3 * Gs * (1 - p) / (3 + 2 * p))
    (eKU : KU = 4 * Gs * (1 - p) / (3 * p)) :
    1 / (1 / (9 * KU) + 1 / (3 * GU)) = 12 * (3 * Gs) * (1 - p) / (12 + 11 * p) := by
  subst eKU eGU
  field_simp
  ring

/-- If the pad's bulk and shear moduli equal their upper bounds KU and GU for an incompressible matrix, its Poisson's ratio is (6 + p)/(12 + 11p). -/
theorem poisson_ratio_at_both_upper_bounds (p Gs GU KU : ℝ) (hp : 0 < p) (hGs : 0 < Gs) (hne : 2 * (3 * KU + GU) ≠ 0)
    (eGU : GU = 3 * Gs * (1 - p) / (3 + 2 * p)) (eKU : KU = 4 * Gs * (1 - p) / (3 * p)) :
    (3 * KU - 2 * GU) / (2 * (3 * KU + GU)) = (6 + p) / (12 + 11 * p) := by
  subst eKU eGU
  grind

/-- With Y and s held fixed, the derivative of the logarithm of the least matrix Young's modulus with respect to the logarithm of the pad density d is −(1 + 11(d/s)/(12 + 11(1 − d/s))). -/
theorem log_log_derivative_of_least_matrix_modulus_in_pad_density (Y d s : ℝ) (hY : 0 < Y) (hd : 0 < d) (hs : 0 < s) (hne : 12 + 11 * (1 - d / s) ≠ 0) :
    d * deriv (fun d ↦ log (Y * (12 + 11 * (1 - d / s)) / (12 * d / s))) d = -(1 + 11 * (d / s) / (12 + 11 * (1 - d / s))) := by
  have hder : HasDerivAt (fun d ↦ log (Y * (12 + 11 * (1 - d / s)) / (12 * d / s))) _ d :=
    (((((((hasDerivAt_id' _).div_const s).const_sub 1).const_mul 11).const_add 12).const_mul Y).fun_div (((hasDerivAt_id' _).const_mul 12).div_const s) (by positivity)).log (by positivity)
  rw [hder.deriv]
  grind

/-- With Y and d held fixed, the derivative of the logarithm of the least matrix Young's modulus with respect to the logarithm of the matrix density s is 1 + 11(d/s)/(12 + 11(1 − d/s)). -/
theorem log_log_derivative_of_least_matrix_modulus_in_matrix_density (Y d s : ℝ) (hY : 0 < Y) (hd : 0 < d) (hs : 0 < s) (hne : 12 + 11 * (1 - d / s) ≠ 0) :
    s * deriv (fun s ↦ log (Y * (12 + 11 * (1 - d / s)) / (12 * d / s))) s = 1 + 11 * (d / s) / (12 + 11 * (1 - d / s)) := by
  have hder : HasDerivAt (fun s ↦ log (Y * (12 + 11 * (1 - d / s)) / (12 * d / s))) _ s :=
    (((((((hasDerivAt_const _ d).fun_div (hasDerivAt_id' _) (by positivity)).const_sub 1).const_mul 11).const_add 12).const_mul Y).fun_div ((hasDerivAt_const _ (12 * d)).fun_div (hasDerivAt_id' _) (by positivity)) (by positivity)).log (by positivity)
  rw [hder.deriv]
  grind

end HashinShtrikmanBoundsForAPorous
